import Mathlib

/-!
# Photoelectron asymmetry parameter for linearly polarised light

Linearly polarised light ejects electrons from randomly oriented targets by one-photon electric dipole absorption. At angle θ between electron direction n and real unit polarisation vector e, the differential cross section is ta·sin²θ + tb·cos²θ = (σ/4π)[1 + bT·P₂(cos θ)]. Here σ is the total cross section, P₂ the second Legendre polynomial and bT the asymmetry parameter.

For a full p subshell in a central potential, with electrons leaving unscattered and both spin–orbit components counted together with the same radial functions, orbital j (j = x, y, z) has the amplitude S·eⱼ + D·[3nⱼ(n·e) − eⱼ]. S and D are the complex s-wave and d-wave coefficients, with S/D = ss·exp(i·de). The sin²θ and cos²θ coefficients, divided by |D|², are ap = |S − D|²/|D|² and bp = |S + 2D|²/|D|². bS is the asymmetry parameter written in ss and de.
-/

open Real

namespace PhotoelectronAsymmetryParameterForLinearlyPolarised

/-- One plus the asymmetry parameter equals three times the cos²θ coefficient, divided by the sum of twice the sin²θ coefficient and the cos²θ coefficient. -/
theorem one_add_asymmetry_eq_cos_sq_share (ta tb bT : ℝ) (hta : 0 < ta) (htb : 0 < tb) (ebT : bT = 2 * (tb - ta) / (2 * ta + tb)) :
    1 + bT = 3 * tb / (2 * ta + tb) := by
  subst ebT
  field_simp
  ring

/-- Two minus the asymmetry parameter equals six times the sin²θ coefficient, divided by the sum of twice the sin²θ coefficient and the cos²θ coefficient. -/
theorem two_sub_asymmetry_eq_sin_sq_share (ta tb bT : ℝ) (hta : 0 < ta) (htb : 0 < tb) (ebT : bT = 2 * (tb - ta) / (2 * ta + tb)) :
    2 - bT = 6 * ta / (2 * ta + tb) := by
  subst ebT
  field_simp
  ring

/-- For the full p subshell, the asymmetry parameter computed from the sin²θ and cos²θ coefficients equals (2 + 4·ss·cos de)/(ss² + 2), where ss is the magnitude ratio of the s-wave to the d-wave coefficient and de their relative phase. -/
theorem p_subshell_asymmetry_eq_ratio_phase_formula (ss de ap bS bp : ℝ) (hss : 0 < ss) (hne : 2 * ap + bp ≠ 0)
    (eap : ap = 1 + ss ^ 2 - 2 * ss * cos de)
    (ebS : bS = (2 + 4 * ss * cos de) / (ss ^ 2 + 2))
    (ebp : bp = 4 + ss ^ 2 + 4 * ss * cos de) :
    2 * (bp - ap) / (2 * ap + bp) = bS := by
  subst ebp ebS eap
  field_simp
  ring

end PhotoelectronAsymmetryParameterForLinearlyPolarised
